import Mathlib

/-!
# RC delay of a shrinking wire with size-dependent resistivity

A wire of width wx, thickness dx and length Lx lies between two grounded neighbours, each a gap sx away, and two grounded planes, each a gap hx away, in a dielectric of absolute permittivity ex. A plate model gives the capacitance per length 2·ex·(wx/hx + dx/sx). The resistivity is assumed to be a size-independent part r0x plus a boundary part, Kx times the cross-section's perimeter-to-area ratio. At fixed aspect ratio, the two parts are equal at width w0x. A shrink divides wx, dx, sx and hx by Sx, multiplies Lx by lam, and leaves ex, r0x and w0x unchanged. Before the shrink, fx = w0x/(wx + w0x) is the boundary share of the resistivity, and tauM is the product RC of total resistance and capacitance, which sets the wire's delay when inductance is neglected.
-/

open Real

namespace RcDelayOfAShrinkingWire

/-- The resistivity r0x + Kx·2(wx + dx)/(wx·dx) of a rectangular wire can be written as r0x·(1 + w₀/wx), with the crossover width w₀ = (2·Kx/r0x)·(1 + wx/dx). -/
theorem resistivity_in_terms_of_crossover_width (wx dx Kx r0x : ℝ) (hwx : 0 < wx) (hdx : 0 < dx) (hKx : 0 < Kx) (hr0x : 0 < r0x) :
    r0x + Kx * 2 * (wx + dx) / (wx * dx) = r0x * (1 + 2 * Kx / r0x * (1 + wx / dx) / wx) := by
  field_simp
  ring

/-- With the plate-model capacitance and the resistivity r0x·(1 + w0x/width), a shrink multiplies the wire's RC product by lam²·[(1 − fx)·Sx² + fx·Sx³]. -/
theorem rc_scaling_with_boundary_resistivity (Sx lam wx dx sx hx Lx ex w0x r0x fx tauM : ℝ) (hSx : 0 < Sx) (hlam : 0 < lam)
    (hwx : 0 < wx) (hdx : 0 < dx) (hsx : 0 < sx) (hhx : 0 < hx) (hLx : 0 < Lx) (hex : 0 < ex)
    (hw0x : 0 < w0x) (hr0x : 0 < r0x) (efx : fx = w0x / (wx + w0x))
    (etauM : tauM = r0x * (1 + w0x / wx) / (wx * dx) * 2 * ex * (wx / hx + dx / sx) * Lx ^ 2) :
    r0x * (1 + w0x / (wx / Sx)) / (wx / Sx * (dx / Sx)) * 2 * ex * (wx / Sx / (hx / Sx) + dx / Sx / (sx / Sx)) * (lam * Lx) ^ 2 / tauM = lam ^ 2 * ((1 - fx) * Sx ^ 2 + fx * Sx ^ 3) := by
  subst etauM efx
  field_simp
  ring

/-- The expression fx·Sx/(1 − fx + fx·Sx) equals w0x/(w0x + wx/Sx), the boundary share of the resistivity at the shrunken width wx/Sx. -/
theorem boundary_share_after_shrink (Sx wx w0x fx : ℝ) (hSx : 0 < Sx) (hwx : 0 < wx) (hw0x : 0 < w0x)
    (hne : 1 - fx + fx * Sx ≠ 0) (efx : fx = w0x / (wx + w0x)) :
    fx * Sx / (1 - fx + fx * Sx) = w0x / (w0x + wx / Sx) := by
  subst efx
  grind

end RcDelayOfAShrinkingWire
